import Mathlib

/-!
# Reflection coefficient error and the impedance computed from it

A resistive load of impedance z ends a line of real reference impedance z0. Its reflection coefficient g is the voltage wave travelling away from the load divided by the voltage wave travelling toward it, both taken at the load. The load impedance follows from g as z0·(1 + g)/(1 − g), and conversely g = (z − z0)/(z + z0).

The load can be fed from a source of open-circuit voltage vs and internal impedance z0. The current is then vs/(z + z0), the incident wave is vs/2, and the reflected wave is vs/2 minus z0 times the current.

dz is a finite change of the load impedance, and dg is a finite change of the reflection coefficient; z0 stays the same in both cases. The quantities z, z0, vs, dz and dg are real and positive.
-/

open Real

namespace ReflectionCoefficientErrorAndTheImpedance

/-- The derivative of the load impedance with respect to the reflection coefficient g is 2·z0/(1 − g)², for positive g other than 1. -/
theorem deriv_impedance_wrt_reflection_coefficient (g z0 : ℝ) (hg : 0 < g) (hz0 : 0 < z0) (hne : 1 - g ≠ 0) (hne1 : (1 - g) ^ 2 ≠ 0) :
    deriv (fun g ↦ z0 * (1 + g) / (1 - g)) g = 2 * z0 / (1 - g) ^ 2 := by
  have hder : HasDerivAt (fun g ↦ z0 * (1 + g) / (1 - g)) _ g :=
    (((hasDerivAt_id' _).const_add 1).const_mul z0).fun_div ((hasDerivAt_id' _).const_sub 1) hne
  rw [hder.deriv]
  ring

/-- At the reflection coefficient of a load z, the derivative of the impedance with respect to the reflection coefficient is (z + z0)²/(2·z0). -/
theorem deriv_impedance_in_terms_of_load_impedance (z z0 : ℝ) (hz : 0 < z) (hz0 : 0 < z0) (hne : 1 - (z - z0) / (z + z0) ≠ 0) :
    deriv (fun g ↦ z0 * (1 + g) / (1 - g)) ((z - z0) / (z + z0)) = (z + z0) ^ 2 / (2 * z0) := by
  have hder : HasDerivAt (fun g ↦ z0 * (1 + g) / (1 - g)) _ ((z - z0) / (z + z0)) :=
    (((hasDerivAt_id' _).const_add 1).const_mul z0).fun_div ((hasDerivAt_id' _).const_sub 1) (by positivity)
  rw [hder.deriv]
  grind

/-- For a load fed from a source of internal impedance z0, the reflected wave divided by the incident wave is (z − z0)/(z + z0), whatever the source voltage vs. -/
theorem reflected_over_incident_wave_eq_reflection_coefficient (z z0 vs : ℝ) (hz : 0 < z) (hz0 : 0 < z0) (hvs : 0 < vs) :
    (vs / 2 - z0 * vs / (z + z0)) / (vs / 2) = (z - z0) / (z + z0) := by
  field_simp
  ring

/-- Adding dz in series with the load z raises the reflection coefficient by 2·z0·dz/((z + z0)·(z + z0 + dz)). -/
theorem reflection_change_of_added_series_impedance (z z0 dz : ℝ) (hz : 0 < z) (hz0 : 0 < z0) (hdz : 0 < dz) :
    (z + dz - z0) / (z + dz + z0) - (z - z0) / (z + z0) = 2 * z0 * dz / ((z + z0) * (z + z0 + dz)) := by
  field_simp
  ring

/-- If the reflection coefficient of a load z is read too high by dg, the impedance computed from it differs from z by (z + z0)²·dg/(2·z0 − (z + z0)·dg), provided that (z + z0)·dg is not 2·z0. -/
theorem finite_impedance_error_of_reflection_error (z z0 dg : ℝ) (hz : 0 < z) (hz0 : 0 < z0) (hdg : 0 < dg)
    (hne : 1 - (z - z0) / (z + z0) - dg ≠ 0) (hne1 : 2 * z0 - (z + z0) * dg ≠ 0) :
    z0 * (1 + (z - z0) / (z + z0) + dg) / (1 - (z - z0) / (z + z0) - dg) - z = (z + z0) ^ 2 * dg / (2 * z0 - (z + z0) * dg) := by
  grind

end ReflectionCoefficientErrorAndTheImpedance
